import Mathlib

/-!
# The common prefactor of the Stokes and anti-Stokes stimulated Raman susceptibilities

A ground state g and its one-phonon level v couple to an exciton level e through real transition dipoles m1 (g–e) and m2 (v–e). A higher-frequency field of amplitude E₁ drives g–e and a lower-frequency field of amplitude E₂ drives v–e, with couplings a = m1·E₁/(2·hb) and b = m2·E₂/(2·hb). Here hb is ħ, ep is the vacuum permittivity ε₀, Nn is the number density, Ep is the pump amplitude and Epr is the probe amplitude; these and both dipoles are positive.

With g occupied and in the rotating-wave approximation, the third-order Raman coherences ρ_ev and ρ_eg are a²b and ab², respectively, divided by resonance denominators. A Stokes probe (E₂ = Epr, E₁ = Ep) has susceptibility 2·Nn·m2·ρ_ev/(ep·Epr); an anti-Stokes probe (E₁ = Epr, E₂ = Ep) has 2·Nn·m1·ρ_eg/(ep·Epr). Taking these expressions as premises, the theorems simplify the prefactors that stand over the resonance denominators.
-/

open Real

namespace TheCommonPrefactorOfTheStokes

/-- For a Stokes probe, with a = m1·Ep/(2·hb) and b = m2·Epr/(2·hb), the susceptibility prefactor 2·Nn·m2·a²·b/(ep·Epr) equals K = Nn·m1²·m2²·Ep²/(4·ep·hb³), which is quadratic in the pump amplitude and independent of the probe amplitude. -/
theorem stokes_prefactor_eq (Nn m1 m2 Ep Epr hb ep : ℝ) (hNn : 0 < Nn) (hm1 : 0 < m1) (hm2 : 0 < m2) (hEp : 0 < Ep)
    (hEpr : 0 < Epr) (hhb : 0 < hb) (hep : 0 < ep) :
    2 * Nn * m2 * (m1 * Ep / (2 * hb)) ^ 2 * (m2 * Epr / (2 * hb)) / (ep * Epr) = Nn * m1 ^ 2 * m2 ^ 2 * Ep ^ 2 / (4 * ep * hb ^ 3) := by
  field_simp
  ring

/-- For an anti-Stokes probe, with a = m1·Epr/(2·hb) and b = m2·Ep/(2·hb), the susceptibility prefactor 2·Nn·m1·a·b²/(ep·Epr) equals the same constant K = Nn·m1²·m2²·Ep²/(4·ep·hb³). -/
theorem anti_stokes_prefactor_eq (Nn m1 m2 Ep Epr hb ep : ℝ) (hNn : 0 < Nn) (hm1 : 0 < m1) (hm2 : 0 < m2) (hEp : 0 < Ep)
    (hEpr : 0 < Epr) (hhb : 0 < hb) (hep : 0 < ep) :
    2 * Nn * m1 * (m1 * Epr / (2 * hb)) * (m2 * Ep / (2 * hb)) ^ 2 / (ep * Epr) = Nn * m1 ^ 2 * m2 ^ 2 * Ep ^ 2 / (4 * ep * hb ^ 3) := by
  field_simp
  ring

end TheCommonPrefactorOfTheStokes
